import Mathlib

/-!
# Bruggeman's effective medium for the conductivity of porous silicon

Porous silicon is modelled as a quasi-static mixture of grains and pores. Bruggeman's premise: each is a sphere (or parallel cylinder) of radius a and conductivity kj in a uniform medium with the mixture's conductivity kh, and the volume-weighted dipole coefficients β sum to zero. For spheres β = (kj − kh)/(kj + 2kh); for cylinders in a transverse field β = (kj − kh)/(kj + kh). Potentials at radius r are divided by E₀ cos θ (applied field E₀, polar angle θ). ks and kp are the conductivities of silicon and pores; sg is silicon's direct-current conductivity. P, Pb, Pa, Pc denote porosities: general, below and above the spheres' conduction threshold 2/3, and for cylinders. The variable z stands for iωε₀ (angular frequency ω). Although complex in alternating fields, kj, kh, ks, kp and z are real in the theorems.
-/

open Real

namespace BruggemanSEffectiveMediumForThe

/-- At the surface r = a of a sphere, the outer potential −r + βa³/r² equals the potential of a uniform inner field that is 3kh/(kj + 2kh) times the applied field. -/
theorem sphere_potential_continuous_at_surface (a kj kh : ℝ) (ha : 0 < a) (hkj : 0 < kj) (hkh : 0 < kh) :
    (-a) + (kj - kh) / (kj + 2 * kh) * a ^ 3 / a ^ 2 = (-3) * kh * a / (kj + 2 * kh) := by
  field_simp
  ring

/-- At the surface of a sphere, kh times the radial derivative of the outer potential equals kj times the inner potential gradient −3kh/(kj + 2kh), so the normal current is continuous. -/
theorem sphere_normal_current_continuous_at_surface (a kj kh : ℝ) (ha : 0 < a) (hkj : 0 < kj) (hkh : 0 < kh) :
    kh * deriv (fun r ↦ (-r) + (kj - kh) / (kj + 2 * kh) * a ^ 3 / r ^ 2) a = (-kj) * 3 * kh / (kj + 2 * kh) := by
  have hder : HasDerivAt (fun r ↦ (-r) + (kj - kh) / (kj + 2 * kh) * a ^ 3 / r ^ 2) _ a :=
    (hasDerivAt_id' _).fun_neg.fun_add ((hasDerivAt_const _ ((kj - kh) / (kj + 2 * kh) * a ^ 3)).fun_div ((hasDerivAt_id' _).fun_pow 2) (by positivity))
  rw [hder.deriv]
  field_simp
  ring

/-- The volume-weighted sum of the dipole coefficients of spherical grains and pores, multiplied by both denominators, equals −(2kh² − b·kh − ks·kp), where b = (2 − 3P)ks + (3P − 1)kp. -/
theorem bruggeman_sum_cleared_of_denominators_is_quadratic (kh ks kp P : ℝ) (hkh : 0 < kh) (hks : 0 < ks) (hkp : 0 < kp) (hP : 0 < P) :
    ((1 - P) * (ks - kh) / (ks + 2 * kh) + P * (kp - kh) / (kp + 2 * kh)) * (ks + 2 * kh) * (kp + 2 * kh) = -(2 * kh ^ 2 - ((2 - 3 * P) * ks + (3 * P - 1) * kp) * kh - ks * kp) := by
  field_simp
  ring

/-- The discriminant b² + 8ks·kp of Bruggeman's quadratic, with b = (2 − 3P)ks + (3P − 1)kp, has the coefficients (2 − 3P)², 4 + 18P(1 − P) and (3P − 1)² for ks², ks·kp and kp². -/
theorem bruggeman_discriminant_expansion (ks kp P : ℝ) (hks : 0 < ks) (hkp : 0 < kp) (hP : 0 < P) :
    ((2 - 3 * P) * ks + (3 * P - 1) * kp) ^ 2 + 8 * ks * kp = (2 - 3 * P) ^ 2 * ks ^ 2 + (4 + 18 * P * (1 - P)) * ks * kp + (3 * P - 1) ^ 2 * kp ^ 2 := by
  ring

/-- In a medium of conductivity sg(1 − 3Pb/2), the volume-weighted dipole coefficient of the silicon spheres is Pb/2. This balances the contribution −Pb/2 of insulating spherical pores. -/
theorem sphere_dc_conductivity_satisfies_bruggeman_condition (sg Pb : ℝ) (hsg : 0 < sg) (hPb : 0 < Pb) (hne : sg + 2 * sg * (1 - 3 * Pb / 2) ≠ 0) :
    (1 - Pb) * (sg - sg * (1 - 3 * Pb / 2)) / (sg + 2 * sg * (1 - 3 * Pb / 2)) = Pb / 2 := by
  grind

/-- In a medium of conductivity sg(1 − 3Pb/2), the field inside the silicon spheres, weighted by their volume fraction 1 − Pb, is 1 − 3Pb/2 times the applied field. -/
theorem silicon_share_of_mean_dc_field (sg Pb : ℝ) (hsg : 0 < sg) (hPb : 0 < Pb) (hne : sg + 2 * sg * (1 - 3 * Pb / 2) ≠ 0) :
    (1 - Pb) * 3 * sg * (1 - 3 * Pb / 2) / (sg + 2 * sg * (1 - 3 * Pb / 2)) = 1 - 3 * Pb / 2 := by
  grind

/-- For the two-term low-frequency form κ = z/(3Pa − 2) − 9Pa(1 − Pa)z²/[(3Pa − 2)³sg] of the mixture's conductivity, z/κ (with z cancelled) has the derivative 9Pa(1 − Pa)/[(3Pa − 2)sg] with respect to z at z = 0. This is the frequency-independent, resistive term of 1/κ. -/
theorem series_resistive_term_above_threshold (sg Pa : ℝ) (hsg : 0 < sg) (hPa : 0 < Pa)
    (hne : 1 / (3 * Pa - 2) - 9 * Pa * (1 - Pa) * 0 / ((3 * Pa - 2) ^ 3 * sg) ≠ 0)
    (hne1 : 3 * Pa - 2 ≠ 0) (hne2 : (3 * Pa - 2) ^ 3 * sg ≠ 0) (hne3 : (3 * Pa - 2) * sg ≠ 0) :
    deriv (fun z ↦ 1 / (1 / (3 * Pa - 2) - 9 * Pa * (1 - Pa) * z / ((3 * Pa - 2) ^ 3 * sg))) 0 = 9 * Pa * (1 - Pa) / ((3 * Pa - 2) * sg) := by
  have hder : HasDerivAt (fun z ↦ 1 / (1 / (3 * Pa - 2) - 9 * Pa * (1 - Pa) * z / ((3 * Pa - 2) ^ 3 * sg))) _ 0 :=
    (hasDerivAt_const _ 1).fun_div ((((hasDerivAt_id' _).const_mul (9 * Pa * (1 - Pa))).div_const ((3 * Pa - 2) ^ 3 * sg)).const_sub (1 / (3 * Pa - 2))) (by positivity)
  rw [hder.deriv]
  field_simp
  ring

/-- The two terms (3Pb − 1)/2 and 1/(2 − 3Pb), which occur in the low-frequency permittivity below the threshold, add up to 9Pb(1 − Pb)/[2(2 − 3Pb)]. -/
theorem permittivity_terms_below_threshold_combine (Pb : ℝ) (hPb : 0 < Pb) (hne : 2 - 3 * Pb ≠ 0) (hne1 : 2 * (2 - 3 * Pb) ≠ 0) :
    (3 * Pb - 1) / 2 + 1 / (2 - 3 * Pb) = 9 * Pb * (1 - Pb) / (2 * (2 - 3 * Pb)) := by
  field_simp
  ring

/-- At the surface r = a of a cylinder in a transverse field, the outer potential −r + βa²/r equals the potential of a uniform inner field that is 2kh/(kj + kh) times the applied field. -/
theorem cylinder_potential_continuous_at_surface (a kj kh : ℝ) (ha : 0 < a) (hkj : 0 < kj) (hkh : 0 < kh) :
    (-a) + (kj - kh) / (kj + kh) * a ^ 2 / a = (-2) * kh * a / (kj + kh) := by
  field_simp
  ring

/-- At the surface of a cylinder in a transverse field, kh times the radial derivative of the outer potential equals kj times the inner potential gradient −2kh/(kj + kh), so the normal current is continuous. -/
theorem cylinder_normal_current_continuous_at_surface (a kj kh : ℝ) (ha : 0 < a) (hkj : 0 < kj) (hkh : 0 < kh) :
    kh * deriv (fun r ↦ (-r) + (kj - kh) / (kj + kh) * a ^ 2 / r) a = (-kj) * 2 * kh / (kj + kh) := by
  have hder : HasDerivAt (fun r ↦ (-r) + (kj - kh) / (kj + kh) * a ^ 2 / r) _ a :=
    (hasDerivAt_id' _).fun_neg.fun_add ((hasDerivAt_const _ ((kj - kh) / (kj + kh) * a ^ 2)).fun_div (hasDerivAt_id' _) (by positivity))
  rw [hder.deriv]
  field_simp
  ring

/-- In a medium of transverse conductivity sg(1 − 2Pc), the volume-weighted dipole coefficient of the silicon cylinders is Pc. This balances the contribution −Pc of insulating cylindrical pores. -/
theorem cylinder_transverse_dc_conductivity_satisfies_bruggeman_condition (sg Pc : ℝ) (hsg : 0 < sg) (hPc : 0 < Pc) (hne : sg + sg * (1 - 2 * Pc) ≠ 0) :
    (1 - Pc) * (sg - sg * (1 - 2 * Pc)) / (sg + sg * (1 - 2 * Pc)) = Pc := by
  grind

/-- For cylinders at porosity 1/2, the sum of the transverse dipole coefficients of silicon and pores, cleared of denominators, equals 2(ks·kp − kh²). It thus vanishes when kh is the geometric mean of ks and kp. -/
theorem cylinder_bruggeman_sum_at_half_porosity (kh ks kp : ℝ) (hkh : 0 < kh) (hks : 0 < ks) (hkp : 0 < kp) :
    (ks - kh) * (kp + kh) + (kp - kh) * (ks + kh) = 2 * (ks * kp - kh ^ 2) := by
  ring

end BruggemanSEffectiveMediumForThe
